import Mathlib

/-!
# Elastic constants of a diamond crystal from bond and angle forces

In a diamond crystal with bond length 1, each bond costs the energy ½·c0·(relative extension)² and each angle between bonds at a common atom costs ½·c1·(change of angle)². The primitive cell has volume Om, and kd = √3/12 = 4/(9·Om). The strains along the cube axes are e1, e2, e3, with sum tr3 and energy Udiag per primitive cell. Under a shear strain γ = 2e_yz, one sublattice shifts relative to the other by −zmin·γ/√3 along x, where zmin is the internal-strain parameter of least energy. For a longitudinal wave along [100], m1·t and n1·t are the displacement differences across the gaps ahead of and behind an atomic plane, divided by the plane spacing; t scales both.
-/

open Real

namespace ElasticConstantsOfADiamondCrystal

/-- For the angle between a forward and a backward bond of an atom in the longitudinal [100] wave, the derivative of the cosine with respect to t at t = 0 is −(2/9)·(m1 + n1). -/
theorem mixed_angle_cosine_derivative_in_longitudinal_wave (m1 n1 : ℝ) (hne : √((1 + m1 * 0) ^ 2 + 2) * √((1 + n1 * 0) ^ 2 + 2) ≠ 0) :
    deriv (fun t ↦ ((-(1 + m1 * t)) * (1 + n1 * t) + 0) / (√((1 + m1 * t) ^ 2 + 2) * √((1 + n1 * t) ^ 2 + 2))) 0 = (-2) / 9 * (m1 + n1) := by
  have hder : HasDerivAt (fun t ↦ ((-(1 + m1 * t)) * (1 + n1 * t) + 0) / (√((1 + m1 * t) ^ 2 + 2) * √((1 + n1 * t) ^ 2 + 2))) _ 0 :=
    (((((hasDerivAt_id' _).const_mul m1).const_add 1).fun_neg.fun_mul (((hasDerivAt_id' _).const_mul n1).const_add 1)).add_const 0).fun_div (((((((hasDerivAt_id' _).const_mul m1).const_add 1).fun_pow 2).add_const 2).sqrt (by positivity)).fun_mul ((((((hasDerivAt_id' _).const_mul n1).const_add 1).fun_pow 2).add_const 2).sqrt (by positivity))) (by positivity)
  rw [hder.deriv]
  grind

/-- The internal-strain parameter zmin satisfies the first-order force balance between the atomic planes in a long transverse wave along [100], (c0 + 2·c1)·(1 − zmin) = 6·c1·(1 + zmin). -/
theorem internal_strain_parameter_satisfies_transverse_wave_force_balance (c0 c1 zmin : ℝ) (hc0 : 0 < c0) (hc1 : 0 < c1)
    (ezmin : zmin = (c0 - 4 * c1) / (c0 + 8 * c1)) :
    (c0 + 2 * c1) * (1 - zmin) = 6 * c1 * (1 + zmin) := by
  subst ezmin
  field_simp
  ring

end ElasticConstantsOfADiamondCrystal
